# A thermoelectric generator with constant coefficients is most efficient at load ratio $\sqrt{1+Z(T_h+T_c)/2}$

A common way to turn calculated transport coefficients into an efficiency estimate for a thermoelectric material is to form the figure of merit $Z$ and insert it into a closed formula containing $\sqrt{1+Z(T_h+T_c)/2}$. The derivation of that formula given here assumes a generator whose coefficients do not vary with temperature and whose load has been chosen for the best efficiency.

Let the generator have Seebeck coefficient $S\neq0$, internal resistance $R>0$ and thermal conductance $K>0$, and let it work between temperatures $T_h>T_c>0$ into a load resistance $mR$ with $m>0$. Write

$$Z=\frac{S^2}{RK},\qquad t=\frac{T_c}{T_h},\qquad c=1-t,\qquad M=\sqrt{1+\frac{Z(T_h+T_c)}{2}} .$$

The efficiency is largest exactly at $m=M$, where it equals $c(M-1)/(M+t)$, which is less than the Carnot efficiency $c$.

## Completing the square in the load ratio

The Seebeck voltage drives the current $I=S(T_h-T_c)/(R(1+m))$. The load receives the power $P=I^2mR$, and the hot side supplies the heat current

$$Q=K(T_h-T_c)+ST_hI-\tfrac12I^2R .$$

The terms are conduction, Peltier heat and the half of the internal Joule heat that flows back to the hot end. With the positive factor $g=S^2T_h(T_h-T_c)/(R(1+m)^2)$,

$$P=g\,cm,\qquad Q=g\,D,\qquad D=(1+m)+\frac{(1+m)^2}{ZT_h}-\frac c2 .$$

Since $c<1$, $D$ is positive, and the efficiency is $\eta(m)=P/Q=cm/D$.

Put $u=1/(ZT_h)$. The definition of $M$ gives $(M^2-1)u=(1+t)/2$. Because $1-c/2=(1+t)/2$,

$$D=m+u\left[(M^2-1)+(1+m)^2\right]=m+u\left[(m-M)^2+2m(M+1)\right].$$

Multiply by $M-1$ and use $2u(M^2-1)=1+t$:

$$(M-1)D=m(M-1)+m(1+t)+u(M-1)(m-M)^2=m(M+t)+u(M-1)(m-M)^2 .$$

The shortfall from the claimed maximum is therefore

$$\frac{c(M-1)}{M+t}-\eta(m)=c\,\frac{(M-1)D-m(M+t)}{(M+t)D}=\frac{c(M-1)(m-M)^2}{ZT_h(M+t)D}.$$

As $M>1$, every factor other than the square is positive, so the shortfall vanishes only at $m=M$. The maximum lies below $c$ because $M-1<M+t$.

Maximal power is a different condition. From $\tfrac14-m/(1+m)^2=(m-1)^2/(4(1+m)^2)$,

$$P(1)-P(m)=\frac{S^2(T_h-T_c)^2}{4R}\left(\frac{m-1}{1+m}\right)^2 ,$$

so the most efficient load, with $M>1$, delivers less power than the matched load $m=1$. Finally,

$$\frac{c(M-1)}{M+t}=c-\frac{c(1+t)}{M+t},$$

which tends to $c$ as $Z\to\infty$ at fixed temperatures.

## The device and its reduced description in Lean

All quantities are real numbers, in any consistent set of units with absolute temperatures.

```lean
import Mathlib

open Filter Topology

namespace ThermoelectricGenerator

noncomputable section
```

The Carnot efficiency $c$ is a function of the two temperatures.

```lean
/-- The Carnot efficiency between temperatures `Th` and `Tc`. -/
def carnot (Th Tc : ℝ) : ℝ := 1 - Tc / Th
```

The next three definitions are $I$, $P$ and $Q$.

```lean
/-- The current driven by the Seebeck voltage `S (Th - Tc)` through the internal resistance `R`
in series with a load `m R`. -/
def current (S R Th Tc m : ℝ) : ℝ := S * (Th - Tc) / (R * (1 + m))

/-- The electrical power delivered to the load `m R`. -/
def power (S R Th Tc m : ℝ) : ℝ := current S R Th Tc m ^ 2 * (m * R)

/-- The heat drawn per unit time from the hot side: conduction plus Peltier heat, minus half of
the internal Joule heat. -/
def heatIn (S R K Th Tc m : ℝ) : ℝ :=
  K * (Th - Tc) + S * Th * current S R Th Tc m - current S R Th Tc m ^ 2 * R / 2
```

The heat balance is a postulate of the model. Its factor one half stands for Joule heat produced uniformly along the leg and shared equally between the ends. Constant $S$ excludes Thomson heat, and contact resistances and radiative losses are absent. For a single uniform leg with electrical conductivity $\sigma$ and thermal conductivity $\kappa$ one has $RK=\kappa/\sigma$, so the device value $Z=S^2/(RK)$ defined next equals the material's $S^2\sigma/\kappa$, provided the leads that close the circuit are idealised as adding no Seebeck voltage, resistance or heat conduction of their own.

```lean
/-- The thermoelectric figure of merit `Z = S² / (R K)` of the device. -/
def figureOfMerit (S R K : ℝ) : ℝ := S ^ 2 / (R * K)
```

The reduced description needs only $Z$, the temperatures and $m$: `reducedHeat` is $D$ and `efficiency` is $\eta$.

```lean
/-- The heat input in reduced units, as a function of the load ratio `m`. -/
def reducedHeat (Z Th Tc m : ℝ) : ℝ :=
  (1 + m) + (1 + m) ^ 2 / (Z * Th) - carnot Th Tc / 2

/-- The generator efficiency in terms of the figure of merit and the load ratio. -/
def efficiency (Z Th Tc m : ℝ) : ℝ := carnot Th Tc * m / reducedHeat Z Th Tc m
```

The names `optLoad` and `maxEfficiency` belong at first to mere formulas, for $M$ and $c(M-1)/(M+t)$; the theorems below justify them.

```lean
/-- The load ratio `M = √(1 + Z (Th + Tc) / 2)`. -/
def optLoad (Z Th Tc : ℝ) : ℝ := Real.sqrt (1 + Z * (Th + Tc) / 2)

/-- The efficiency value `c (M - 1) / (M + Tc / Th)`, with `c` the Carnot efficiency. -/
def maxEfficiency (Z Th Tc : ℝ) : ℝ :=
  carnot Th Tc * (optLoad Z Th Tc - 1) / (optLoad Z Th Tc + Tc / Th)
```

## From power and heat to the efficiency formula

Two sign facts come first: $c>0$ and $D>0$.

```lean
lemma carnot_pos {Th Tc : ℝ} (hc : 0 < Tc) (h : Tc < Th) : 0 < carnot Th Tc := by
  have h1 : Tc / Th < 1 := (div_lt_one (hc.trans h)).mpr h
  unfold carnot
  linarith

/-- The reduced heat input is positive for every positive load ratio. -/
theorem reducedHeat_pos {Z Th Tc m : ℝ} (hZ : 0 < Z) (hc : 0 < Tc) (h : Tc < Th)
    (hm : 0 < m) : 0 < reducedHeat Z Th Tc m := by
  have hTh : 0 < Th := hc.trans h
  have h1 : 0 < Tc / Th := div_pos hc hTh
  have h2 : 0 < (1 + m) ^ 2 / (Z * Th) := by positivity
  unfold reducedHeat carnot
  linarith
```

The following theorem connects the device with the reduced formula. The hypothesis `hS` allows either sign of $S$. In the proof, `hg` is the positivity of $g$, while `hq` and `hp` are the factorisations $Q=gD$ and $P=g\,cm$. Cancelling $g$ gives the quotient, and the first conjunct states that $Q>0$.

```lean
/-- The device draws a positive heat current from the hot side, and its ratio of power to heat
input is the efficiency formula with `Z = S² / (R K)`. -/
theorem power_div_heatIn {S R K Th Tc m : ℝ} (hS : S ≠ 0) (hR : 0 < R) (hK : 0 < K)
    (hc : 0 < Tc) (h : Tc < Th) (hm : 0 < m) :
    0 < heatIn S R K Th Tc m ∧
      power S R Th Tc m / heatIn S R K Th Tc m
        = efficiency (figureOfMerit S R K) Th Tc m := by
  have hTh : 0 < Th := hc.trans h
  have hd : 0 < Th - Tc := sub_pos.mpr h
  have hm1 : 0 < 1 + m := by linarith
  have hZ : 0 < figureOfMerit S R K := by unfold figureOfMerit; positivity
  -- the factor common to power and heat input
  have hg : 0 < S ^ 2 * Th * (Th - Tc) / (R * (1 + m) ^ 2) :=
    div_pos (mul_pos (by positivity) hd) (by positivity)
  have hq : heatIn S R K Th Tc m = S ^ 2 * Th * (Th - Tc) / (R * (1 + m) ^ 2)
      * reducedHeat (figureOfMerit S R K) Th Tc m := by
    unfold heatIn current reducedHeat figureOfMerit carnot
    field_simp
    ring
  have hp : power S R Th Tc m = S ^ 2 * Th * (Th - Tc) / (R * (1 + m) ^ 2)
      * (carnot Th Tc * m) := by
    unfold power current carnot
    field_simp
  refine ⟨by rw [hq]; exact mul_pos hg (reducedHeat_pos hZ hc h hm), ?_⟩
  rw [hp, hq, mul_div_mul_left _ _ hg.ne', efficiency]
```

## The shortfall and the optimum

The inequality $M>1$ follows by comparing squares.

```lean
/-- The load ratio `M` exceeds one. -/
theorem one_lt_optLoad {Z Th Tc : ℝ} (hZ : 0 < Z) (hc : 0 < Tc) (h : Tc < Th) :
    1 < optLoad Z Th Tc := by
  have h1 : 0 < Z * (Th + Tc) := mul_pos hZ (by linarith)
  rw [optLoad, Real.lt_sqrt (by norm_num)]
  linarith
```

The shortfall identity is the centre of the development. Here `hu` is the relation $(M^2-1)u=(1+t)/2$, and `key` is the completed square. The coefficient `(1 + 2 * m - M)` records the two uses of that relation in the calculation by hand, once with weight $2m$ and once with weight $-(M-1)$. The remaining lines put the two fractions over a common denominator.

```lean
/-- The efficiency at load ratio `m` falls short of `c (M - 1) / (M + Tc / Th)` by an explicit
multiple of `(m - M)²`. -/
theorem efficiency_deficit {Z Th Tc m : ℝ} (hZ : 0 < Z) (hc : 0 < Tc) (h : Tc < Th)
    (hm : 0 < m) :
    maxEfficiency Z Th Tc - efficiency Z Th Tc m
      = carnot Th Tc * (optLoad Z Th Tc - 1) * (m - optLoad Z Th Tc) ^ 2
        / (Z * Th * (optLoad Z Th Tc + Tc / Th) * reducedHeat Z Th Tc m) := by
  have hTh : 0 < Th := hc.trans h
  have ht : 0 < Tc / Th := div_pos hc hTh
  have hM1 := one_lt_optLoad hZ hc h
  have hsq : optLoad Z Th Tc ^ 2 = 1 + Z * (Th + Tc) / 2 := Real.sq_sqrt (by positivity)
  have hD := (reducedHeat_pos hZ hc h hm).ne'
  unfold maxEfficiency efficiency
  generalize optLoad Z Th Tc = M at *
  have hMt : M + Tc / Th ≠ 0 := by linarith
  have hZT : Z * Th ≠ 0 := by positivity
  have hu : (M ^ 2 - 1) * (1 / (Z * Th)) = (1 + Tc / Th) / 2 := by
    have h1 : M ^ 2 - 1 = Z * (Th + Tc) / 2 := by linarith
    rw [h1]
    field_simp
  -- completing the square in the load ratio
  have key : reducedHeat Z Th Tc m * (M - 1) - m * (M + Tc / Th)
      = (M - 1) * (m - M) ^ 2 / (Z * Th) := by
    unfold reducedHeat carnot
    linear_combination (1 + 2 * m - M) * hu
  have b := (eq_div_iff hZT).mp key
  generalize Tc / Th = t at *
  generalize reducedHeat Z Th Tc m = D at *
  rw [div_sub_div _ _ hMt hD,
    div_eq_div_iff (mul_ne_zero hMt hD) (mul_ne_zero (mul_ne_zero hZT hMt) hD)]
  linear_combination carnot Th Tc * (M + t) * D * b
```

The optimum is then a matter of signs. For every $m>0$ the theorem gives the bound and says that equality holds if and only if $m=M$; since $M$ is itself positive, the bound is attained. The auxiliary `pow_pos_of_ne` supplies $(m-M)^2>0$ when $m\neq M$. The last conjunct is the strict Carnot inequality, obtained from $M-1<M+t$.

```lean
/-- Over positive load ratios the efficiency is at most `c (M - 1) / (M + Tc / Th)`, with equality
exactly at `m = M`, and this value is below the Carnot efficiency `c`. -/
theorem efficiency_optimum {Z Th Tc : ℝ} (hZ : 0 < Z) (hc : 0 < Tc) (h : Tc < Th) :
    (∀ m, 0 < m → efficiency Z Th Tc m ≤ maxEfficiency Z Th Tc ∧
      (efficiency Z Th Tc m = maxEfficiency Z Th Tc ↔ m = optLoad Z Th Tc)) ∧
    maxEfficiency Z Th Tc < carnot Th Tc := by
  have hTh : 0 < Th := hc.trans h
  have ht : 0 < Tc / Th := div_pos hc hTh
  have hC := carnot_pos hc h
  have hM1 : 0 < optLoad Z Th Tc - 1 := sub_pos.mpr (one_lt_optLoad hZ hc h)
  have hMt : 0 < optLoad Z Th Tc + Tc / Th := by linarith
  refine ⟨fun m hm => ?_, ?_⟩
  · have d := efficiency_deficit hZ hc h hm
    have hden := mul_pos (mul_pos (mul_pos hZ hTh) hMt) (reducedHeat_pos hZ hc h hm)
    have hnn := div_nonneg (mul_nonneg (mul_pos hC hM1).le
      (sq_nonneg (m - optLoad Z Th Tc))) hden.le
    refine ⟨by linarith, fun he => ?_, fun he => ?_⟩
    · -- away from `M` the deficit is strictly positive
      by_contra hne
      have hs : 0 < (m - optLoad Z Th Tc) ^ 2 := pow_pos_of_ne hne
      have hp := div_pos (mul_pos (mul_pos hC hM1) hs) hden
      linarith
    · have hs : (m - optLoad Z Th Tc) ^ 2 = 0 := by rw [he]; ring
      rw [hs, mul_zero, zero_div] at d
      linarith
  · rw [maxEfficiency, div_lt_iff₀ hMt]
    exact mul_lt_mul_of_pos_left (by linarith) hC
where
  pow_pos_of_ne {a b : ℝ} (hab : a ≠ b) : 0 < (a - b) ^ 2 :=
    lt_of_le_of_ne (sq_nonneg _) (Ne.symm (pow_ne_zero 2 (sub_ne_zero.mpr hab)))
```

Replacing $\eta$ by the actual ratio $P/Q$ carries the bound and its equality case over to a device with given $S$, $R$ and $K$.

```lean
/-- For a device with parameters `S`, `R`, `K`, the ratio of power to heat input is at most
`c (M - 1) / (M + Tc / Th)`, with equality exactly at the load ratio `M`. -/
theorem device_optimum {S R K Th Tc m : ℝ} (hS : S ≠ 0) (hR : 0 < R) (hK : 0 < K)
    (hc : 0 < Tc) (h : Tc < Th) (hm : 0 < m) :
    power S R Th Tc m / heatIn S R K Th Tc m ≤ maxEfficiency (figureOfMerit S R K) Th Tc ∧
    (power S R Th Tc m / heatIn S R K Th Tc m = maxEfficiency (figureOfMerit S R K) Th Tc ↔
      m = optLoad (figureOfMerit S R K) Th Tc) := by
  have hZ : 0 < figureOfMerit S R K := by unfold figureOfMerit; positivity
  rw [(power_div_heatIn hS hR hK hc h hm).2]
  exact (efficiency_optimum hZ hc h).1 m hm
```

## Power at the efficient load, and the limit of large $Z$

The power identity is stated for $R>0$ and $m>0$, with any $S$ and any pair of temperatures.

```lean
/-- The power at load ratio `m` falls short of the power at the matched load `m = 1` by an explicit
multiple of the square of `(m - 1) / (1 + m)`. -/
theorem power_deficit {S R Th Tc m : ℝ} (hR : 0 < R) (hm : 0 < m) :
    power S R Th Tc 1 - power S R Th Tc m
      = S ^ 2 * (Th - Tc) ^ 2 / (4 * R) * ((m - 1) / (1 + m)) ^ 2 := by
  have hm1 : 1 + m ≠ 0 := by positivity
  unfold power current
  field_simp
  ring
```

Setting $m=M$ and using $M>1$ makes the square strictly positive.

```lean
/-- At the load ratio `M` the device delivers strictly less power than at the matched load. -/
theorem power_optLoad_lt {S R K Th Tc : ℝ} (hS : S ≠ 0) (hR : 0 < R) (hK : 0 < K)
    (hc : 0 < Tc) (h : Tc < Th) :
    power S R Th Tc (optLoad (figureOfMerit S R K) Th Tc) < power S R Th Tc 1 := by
  have hZ : 0 < figureOfMerit S R K := by unfold figureOfMerit; positivity
  have hM := one_lt_optLoad hZ hc h
  have hd : 0 < Th - Tc := sub_pos.mpr h
  have e := power_deficit (S := S) (Th := Th) (Tc := Tc) hR (zero_lt_one.trans hM)
  have hp := mul_pos (div_pos (mul_pos (by positivity : 0 < S ^ 2) (pow_pos hd 2))
    (by positivity : 0 < 4 * R)) (pow_pos (div_pos (sub_pos.mpr hM)
      (by linarith : 0 < 1 + optLoad (figureOfMerit S R K) Th Tc)) 2)
  linarith
```

For the limit, `hM` shows that $M\to\infty$ with $Z$, and `h0` that $c-c(1+t)/(M+t)\to c$. The closing lines identify this expression with `maxEfficiency`. The temperatures stay fixed, and $Z$ is treated as a free variable, without regard to whether a material can reach such values.

```lean
/-- As the figure of merit grows without bound, `c (M - 1) / (M + Tc / Th)` tends to the Carnot
efficiency `c`. -/
theorem maxEfficiency_tendsto_carnot {Th Tc : ℝ} (hc : 0 < Tc) (h : Tc < Th) :
    Tendsto (fun Z => maxEfficiency Z Th Tc) atTop (𝓝 (carnot Th Tc)) := by
  have ht : 0 < Tc / Th := div_pos hc (hc.trans h)
  have hs : 0 < Th + Tc := by linarith
  have hM : Tendsto (fun Z => optLoad Z Th Tc) atTop atTop :=
    Real.tendsto_sqrt_atTop.comp (tendsto_atTop_add_const_left _ 1
      ((tendsto_id.atTop_mul_const hs).atTop_div_const two_pos))
  have h0 := ((tendsto_atTop_add_const_right _ (Tc / Th) hM).const_div_atTop
    (carnot Th Tc * (1 + Tc / Th))).const_sub (carnot Th Tc)
  rw [sub_zero] at h0
  refine h0.congr fun Z => ?_
  have hne : optLoad Z Th Tc + Tc / Th ≠ 0 :=
    (add_pos_of_nonneg_of_pos (Real.sqrt_nonneg _) ht).ne'
  rw [maxEfficiency, eq_div_iff hne, sub_mul, div_mul_cancel₀ _ hne]
  ring

end

end ThermoelectricGenerator
```

```lean
#print axioms ThermoelectricGenerator.efficiency_optimum
#print axioms ThermoelectricGenerator.device_optimum
#print axioms ThermoelectricGenerator.power_optLoad_lt
#print axioms ThermoelectricGenerator.maxEfficiency_tendsto_carnot
```

```
'ThermoelectricGenerator.efficiency_optimum' depends on axioms: [propext, Classical.choice, Quot.sound]
'ThermoelectricGenerator.device_optimum' depends on axioms: [propext, Classical.choice, Quot.sound]
'ThermoelectricGenerator.power_optLoad_lt' depends on axioms: [propext, Classical.choice, Quot.sound]
'ThermoelectricGenerator.maxEfficiency_tendsto_carnot' depends on axioms: [propext, Classical.choice, Quot.sound]
```
